import Mathlib

/-!
# Body factor and subthreshold swing of a negative-capacitance transistor

A transistor stacks a uniform ferroelectric, an oxide and a semiconductor without leakage. Ferroelectric and oxide share the displacement sQ. The ferroelectric field is −sa·sQ + sb·sQ³, with sa, sb positive and remanent displacement sQr = √(sa/sb). Per area, sCo and sCs are the oxide and semiconductor capacitances, sCF the magnitude of the ferroelectric's negative differential capacitance, and sQf the fixed interface charge. Thicknesses are stF (ferroelectric), sto (oxide) and sts (semiconductor); absolute permittivities are seo (oxide) and ses (semiconductor). Drain current is proportional to the electron sheet density sn·exp(sp/sVt), with surface potential sp, constant sn and thermal voltage sVt = kT/e. The subthreshold swing, gate voltage per decade of current, is m·ln(10)·sVt, with body factor m = 1 + sCs·(1/sCo−1/sCF). At zero displacement and temperature sT below the Curie temperature sTC, sCs/sCF = sk·(sTC−sT) with constant sk; sy = sCs/sCo.
-/

open Real

namespace BodyFactorAndSubthresholdSwingOf

/-- The derivative of the ferroelectric field with respect to the displacement vanishes at sQ = sQr/√3. -/
theorem ferroelectric_field_stationary_at_remanent_over_sqrt_three (sa sQr : ℝ) (hsa : 0 < sa) (hsQr : 0 < sQr) :
    deriv (fun sQ ↦ (-sa) * sQ + sa * sQ ^ 3 / sQr ^ 2) (sQr / √3) + sa = sa := by
  have hder : HasDerivAt (fun sQ ↦ (-sa) * sQ + sa * sQ ^ 3 / sQr ^ 2) _ (sQr / √3) :=
    ((hasDerivAt_id' _).const_mul (-sa)).fun_add ((((hasDerivAt_id' _).fun_pow 3).const_mul sa).div_const (sQr ^ 2))
  rw [hder.deriv]
  grind

/-- At the displacement sQr/√3 the ferroelectric field equals −2·sa·sQr/(3√3). -/
theorem ferroelectric_field_at_remanent_over_sqrt_three (sa sQr : ℝ) (hsa : 0 < sa) (hsQr : 0 < sQr) :
    (-sa) * (sQr / √3) + sa * (sQr / √3) ^ 3 / sQr ^ 2 = (-2) * sa * sQr / (3 * √3) := by
  field_simp
  rw [Real.sq_sqrt (by positivity)]
  ring

/-- At positive displacement, the derivative of the voltage across the ferroelectric with respect to the displacement, its inverse differential capacitance, is −sa·stF·(1 − 3·sQ²/sQr²). -/
theorem ferroelectric_inverse_differential_capacitance (sa stF sQ sQr : ℝ) (hsa : 0 < sa) (hstF : 0 < stF) (hsQ : 0 < sQ) (hsQr : 0 < sQr) :
    deriv (fun sQ ↦ stF * ((-sa) * sQ + sa * sQ ^ 3 / sQr ^ 2)) sQ = (-sa) * stF * (1 - 3 * sQ ^ 2 / sQr ^ 2) := by
  have hder : HasDerivAt (fun sQ ↦ stF * ((-sa) * sQ + sa * sQ ^ 3 / sQr ^ 2)) _ sQ :=
    (((hasDerivAt_id' _).const_mul (-sa)).fun_add ((((hasDerivAt_id' _).fun_pow 3).const_mul sa).div_const (sQr ^ 2))).const_mul stF
  rw [hder.deriv]
  ring

/-- For constant sCs and displacement Q = sCs·sp − sQf, with sp and sQf positive, the sum of the voltage drops across the three layers has the derivative 1 + sCs·(1/sCo − stF·(sa − 3·sb·Q²)) with respect to the surface potential. -/
theorem gate_voltage_derivative_in_surface_potential (sa sb stF sCs sCo sQf sp : ℝ) (hsa : 0 < sa) (hsb : 0 < sb) (hstF : 0 < stF)
    (hsCs : 0 < sCs) (hsCo : 0 < sCo) (hsQf : 0 < sQf) (hsp : 0 < sp) :
    deriv (fun sp ↦ stF * ((-sa) * (sCs * sp - sQf) + sb * (sCs * sp - sQf) ^ 3) + (sCs * sp - sQf) / sCo + sp) sp = 1 + sCs * (1 / sCo - stF * (sa - 3 * sb * (sCs * sp - sQf) ^ 2)) := by
  have hder : HasDerivAt (fun sp ↦ stF * ((-sa) * (sCs * sp - sQf) + sb * (sCs * sp - sQf) ^ 3) + (sCs * sp - sQf) / sCo + sp) _ sp :=
    (((((((hasDerivAt_id' _).const_mul sCs).sub_const sQf).const_mul (-sa)).fun_add (((((hasDerivAt_id' _).const_mul sCs).sub_const sQf).fun_pow 3).const_mul sb)).const_mul stF).fun_add ((((hasDerivAt_id' _).const_mul sCs).sub_const sQf).div_const sCo)).fun_add (hasDerivAt_id' _)
  rw [hder.deriv]
  ring

/-- At positive surface potential, the base-ten logarithm of the Boltzmann electron density has the derivative 1/(ln(10)·sVt) with respect to that potential. -/
theorem decades_of_electron_density_per_surface_potential (sp sVt sn : ℝ) (hsp : 0 < sp) (hsVt : 0 < sVt) (hsn : 0 < sn) (hne : log 10 ≠ 0)
    (hne1 : log 10 * sVt ≠ 0) :
    deriv (fun sp ↦ log (sn * exp (sp / sVt)) / log 10) sp = 1 / (log 10 * sVt) := by
  have hder : HasDerivAt (fun sp ↦ log (sn * exp (sp / sVt)) / log 10) _ sp :=
    ((((hasDerivAt_id' _).div_const sVt).exp.const_mul sn).log (by positivity)).div_const (log 10)
  rw [hder.deriv]
  field_simp

/-- When sCF equals the series capacitance of oxide and semiconductor, sCs·(1/sCo − 1/sCF) equals −1, so the body factor is zero. -/
theorem body_factor_zero_at_series_capacitance (sCs sCo : ℝ) (hsCs : 0 < sCs) (hsCo : 0 < sCo) :
    sCs * (1 / sCo - 1 / (sCo * sCs / (sCo + sCs))) = -1 := by
  field_simp
  ring

/-- When sCF equals the oxide capacitance, the body factor is 1 for any positive semiconductor capacitance. -/
theorem body_factor_one_at_oxide_capacitance (sCs sCo : ℝ) (hsCs : 0 < sCs) (hsCo : 0 < sCo) :
    1 + sCs * (1 / sCo - 1 / sCo) = 1 := by
  ring

/-- The derivative of the body factor with respect to sCF, multiplied by sCF, equals sCs/sCF. -/
theorem body_factor_response_to_ferroelectric_capacitance (sCs sCo sCF : ℝ) (hsCs : 0 < sCs) (hsCo : 0 < sCo) (hsCF : 0 < sCF) :
    sCF * deriv (fun sCF ↦ 1 + sCs * (1 / sCo - 1 / sCF)) sCF = sCs / sCF := by
  have hder : HasDerivAt (fun sCF ↦ 1 + sCs * (1 / sCo - 1 / sCF)) _ sCF :=
    ((((hasDerivAt_const _ 1).fun_div (hasDerivAt_id' _) (by positivity)).const_sub (1 / sCo)).const_mul sCs).const_add 1
  rw [hder.deriv]
  field_simp
  ring

/-- The derivative of the body factor with respect to the oxide capacitance, multiplied by that capacitance, equals −sCs/sCo. -/
theorem body_factor_response_to_oxide_capacitance (sCs sCo sCF : ℝ) (hsCs : 0 < sCs) (hsCo : 0 < sCo) (hsCF : 0 < sCF) :
    sCo * deriv (fun sCo ↦ 1 + sCs * (1 / sCo - 1 / sCF)) sCo = (-sCs) / sCo := by
  have hder : HasDerivAt (fun sCo ↦ 1 + sCs * (1 / sCo - 1 / sCF)) _ sCo :=
    ((((hasDerivAt_const _ 1).fun_div (hasDerivAt_id' _) (by positivity)).sub_const (1 / sCF)).const_mul sCs).const_add 1
  rw [hder.deriv]
  field_simp
  ring

/-- The derivative of the body factor m with respect to the semiconductor capacitance, multiplied by that capacitance, equals −(1 − m). -/
theorem body_factor_response_to_semiconductor_capacitance (sCs sCo sCF : ℝ) (hsCs : 0 < sCs) (hsCo : 0 < sCo) (hsCF : 0 < sCF) :
    sCs * deriv (fun sCs ↦ 1 + sCs * (1 / sCo - 1 / sCF)) sCs = -(1 - (1 + sCs / sCo - sCs / sCF)) := by
  have hder : HasDerivAt (fun sCs ↦ 1 + sCs * (1 / sCo - 1 / sCF)) _ sCs :=
    ((hasDerivAt_id' _).mul_const (1 / sCo - 1 / sCF)).const_add 1
  rw [hder.deriv]
  ring

/-- For the body factor at zero displacement, with sCs = ses/sts, sCo = seo/sto and 1/sCF = sa·stF, the responses to the three thicknesses satisfy stF·∂m/∂stF + sto·∂m/∂sto = −sts·∂m/∂sts. -/
theorem body_factor_thickness_responses_sum_to_zero (sa stF sto sts seo ses : ℝ) (hsa : 0 < sa) (hstF : 0 < stF) (hsto : 0 < sto)
    (hsts : 0 < sts) (hseo : 0 < seo) (hses : 0 < ses) :
    stF * deriv (fun stF ↦ 1 + ses / sts * (sto / seo - sa * stF)) stF + sto * deriv (fun sto ↦ 1 + ses / sts * (sto / seo - sa * stF)) sto = (-sts) * deriv (fun sts ↦ 1 + ses / sts * (sto / seo - sa * stF)) sts := by
  have hder1 : HasDerivAt (fun stF ↦ 1 + ses / sts * (sto / seo - sa * stF)) _ stF :=
    ((((hasDerivAt_id' _).const_mul sa).const_sub (sto / seo)).const_mul (ses / sts)).const_add 1
  have hder2 : HasDerivAt (fun sto ↦ 1 + ses / sts * (sto / seo - sa * stF)) _ sto :=
    ((((hasDerivAt_id' _).div_const seo).sub_const (sa * stF)).const_mul (ses / sts)).const_add 1
  have hder3 : HasDerivAt (fun sts ↦ 1 + ses / sts * (sto / seo - sa * stF)) _ sts :=
    (((hasDerivAt_const _ ses).fun_div (hasDerivAt_id' _) (by positivity)).mul_const (sto / seo - sa * stF)).const_add 1
  rw [hder1.deriv, hder2.deriv, hder3.deriv]
  field_simp
  ring

/-- With the body factor m = 1 + sy − sk·(sTC − sT) and constant sy, sk and sTC, the product sT·m, to which the swing is proportional, has the temperature derivative m + sk·sT. -/
theorem temperature_derivative_of_temperature_times_body_factor (sT sTC sk sy : ℝ) (hsT : 0 < sT) (hsTC : 0 < sTC) (hsk : 0 < sk) (hsy : 0 < sy) :
    deriv (fun sT ↦ sT * (1 + sy - sk * (sTC - sT))) sT = 1 + sy - sk * (sTC - sT) + sk * sT := by
  have hder : HasDerivAt (fun sT ↦ sT * (1 + sy - sk * (sTC - sT))) _ sT :=
    (hasDerivAt_id' _).fun_mul ((((hasDerivAt_id' _).const_sub sTC).const_mul sk).const_sub (1 + sy))
  rw [hder.deriv]
  ring

end BodyFactorAndSubthresholdSwingOf
